import Mathlib

/-!
# Bare length and gap count of a TiO₂ coating on a boron nitride nanotube

TiO₂ grows by atomic layer deposition on a thin boron nitride nanotube. Islands start simultaneously, only at point defects, which form a Poisson process of density ls per unit length. Each island edge has advanced by hs, so a defect at x gives a sleeve covering [x − hs, x + hs]. A gap is a maximal bare stretch.

The model gives the following expressions, taken here as premises. An unbounded tube has mean bare fraction f = exp(−2·ls·hs) and gap density ν = ls·f. A tube of length Ls ≥ 2·hs has mean bare length

B = (Ls − 2·hs)·exp(−2·ls·hs) + 2·(exp(−ls·hs) − exp(−2·ls·hs))/ls

and mean gap count

N_L = (ls·(Ls − 2·hs) − 1)·exp(−2·ls·hs) + 2·exp(−ls·hs).

A given tube end is bare with probability exp(−ls·hs). The theorems differentiate with respect to hs, with ls, hs and Ls positive.
-/

open Real

namespace BareLengthAndGapCountOf

/-- The derivative of the finite tube's mean bare length B with respect to the edge advance hs equals −2·(N_L − exp(−ls·hs)), where N_L is the mean gap count and exp(−ls·hs) is the probability that a given end is bare. -/
theorem deriv_bare_length_eq_neg_two_mul_gap_count_sub_bare_end_probability (ls hs Ls : ℝ) (hls : 0 < ls) (hhs : 0 < hs) (hLs : 0 < Ls) :
    deriv (fun hs ↦ (Ls - 2 * hs) * exp ((-2) * ls * hs) + 2 * (exp ((-ls) * hs) - exp ((-2) * ls * hs)) / ls) hs = (-2) * ((ls * (Ls - 2 * hs) - 1) * exp ((-2) * ls * hs) + 2 * exp ((-ls) * hs) - exp ((-ls) * hs)) := by
  have hder : HasDerivAt (fun hs ↦ (Ls - 2 * hs) * exp ((-2) * ls * hs) + 2 * (exp ((-ls) * hs) - exp ((-2) * ls * hs)) / ls) _ hs :=
    ((((hasDerivAt_id' _).const_mul 2).const_sub Ls).fun_mul ((hasDerivAt_id' _).const_mul ((-2) * ls)).exp).fun_add (((((hasDerivAt_id' _).const_mul (-ls)).exp.fun_sub ((hasDerivAt_id' _).const_mul ((-2) * ls)).exp).const_mul 2).div_const ls)
  rw [hder.deriv]
  field_simp
  ring

/-- On the unbounded tube, the derivative of the bare fraction exp(−2·ls·hs) with respect to the edge advance hs equals −2 times the gap density ls·exp(−2·ls·hs). -/
theorem deriv_bare_fraction_eq_neg_two_mul_gap_density (ls hs : ℝ) (hls : 0 < ls) (hhs : 0 < hs) :
    deriv (fun hs ↦ exp ((-2) * ls * hs)) hs = (-2) * ls * exp ((-2) * ls * hs) := by
  have hder : HasDerivAt (fun hs ↦ exp ((-2) * ls * hs)) _ hs :=
    ((hasDerivAt_id' _).const_mul ((-2) * ls)).exp
  rw [hder.deriv]
  ring

/-- The derivative of the finite tube's mean gap count N_L with respect to the edge advance hs equals −2·ls·(ls·(Ls − 2·hs)·exp(−2·ls·hs) + exp(−ls·hs)). -/
theorem deriv_finite_tube_gap_count_wrt_edge_advance (ls hs Ls : ℝ) (hls : 0 < ls) (hhs : 0 < hs) (hLs : 0 < Ls) :
    deriv (fun hs ↦ (ls * (Ls - 2 * hs) - 1) * exp ((-2) * ls * hs) + 2 * exp ((-ls) * hs)) hs = (-2) * ls * (ls * (Ls - 2 * hs) * exp ((-2) * ls * hs) + exp ((-ls) * hs)) := by
  have hder : HasDerivAt (fun hs ↦ (ls * (Ls - 2 * hs) - 1) * exp ((-2) * ls * hs) + 2 * exp ((-ls) * hs)) _ hs :=
    ((((((hasDerivAt_id' _).const_mul 2).const_sub Ls).const_mul ls).sub_const 1).fun_mul ((hasDerivAt_id' _).const_mul ((-2) * ls)).exp).fun_add (((hasDerivAt_id' _).const_mul (-ls)).exp.const_mul 2)
  rw [hder.deriv]
  ring

end BareLengthAndGapCountOf
